import Mathlib

/-!
# Leakage from a dislocation pipe

A dopant enters a long, straight dislocation pipe of radius a at its mouth, diffuses along it and leaks radially into the surrounding crystal. The diffusivities Dp in the pipe and D in the crystal are constant. In the crystal, diffusion parallel to the pipe is neglected, and the radial field is steady: the concentration is c1 at the pipe wall and zero at the outer radius b, and r is the distance from the pipe axis. The concentration in the pipe is se times that in the crystal at the wall. Lam stands for ln(b/a). With storage in the pipe neglected, the concentration in the pipe falls exponentially with distance from the mouth, and Ls is the decay length, over which it drops by a factor e.
-/

open Real

namespace LeakageFromADislocationPipe

/-- For the radial concentration field c1 ln(b/r)/ln(b/a), the diffusive leakage through the pipe wall per unit length of pipe is 2πD c1/ln(b/a). -/
theorem wall_leakage_of_logarithmic_field (a b D c1 : ℝ) (ha : 0 < a) (hb : 0 < b) (hD : 0 < D) (hc1 : 0 < c1)
    (hne : log (b / a) ≠ 0) :
    (-2) * π * a * D * deriv (fun r ↦ c1 * log (b / r) / log (b / a)) a = 2 * π * D * c1 / log (b / a) := by
  have hder : HasDerivAt (fun r ↦ c1 * log (b / r) / log (b / a)) _ a :=
    ((((hasDerivAt_const _ b).fun_div (hasDerivAt_id' _) (by positivity)).log (by positivity)).const_mul c1).div_const (log (b / a))
  rw [hder.deriv]
  field_simp
  ring

/-- With the decay length Ls = √(se a² Dp Lam/(2D)), the expression for the total leakage from the pipe equals that for the flow into its mouth, each taken per unit dopant concentration in the pipe at the mouth. -/
theorem total_leakage_eq_mouth_inflow (a D se Dp Lam Ls : ℝ) (ha : 0 < a) (hD : 0 < D) (hse : 0 < se) (hDp : 0 < Dp)
    (hLam : 0 < Lam) (eLs : Ls = √(se * a ^ 2 * Dp * Lam / (2 * D))) :
    2 * π * D * Ls / (se * Lam) = π * a ^ 2 * Dp / Ls := by
  subst eLs
  grind

end LeakageFromADislocationPipe
